import Mathlib

/-!
# Localised adsorption on independent sites: occupation and slopes of ln p

An ideal gas is in equilibrium with a layer adsorbed on identical, independent sites, each empty or holding one molecule. The three vibrations of an adsorbed molecule against the surface are classical and harmonic; its internal motion is the same as in the gas.

For one site, zs is the partition function when occupied, lam = exp(μ/(kT)) with the chemical potential μ, and 1 + lam·zs the grand partition function.

The isotherm is p = th/(1 − th) · (m/(2π))^(3/2) · w1² · w3 · √b · exp(−b·Ew). Here p is the gas pressure, th the occupied fraction of sites, m the mass of a molecule, and b = 1/(kT). w1 is the angular frequency of each of the two modes along the surface, w3 that of the mode normal to it. Ew is the well depth, measured from the potential minimum to a molecule at rest far from the surface.
-/

open Real

namespace LocalisedAdsorptionOnIndependentSitesOccupation

/-- The mean occupation of a site, calculated as lam times the derivative of ln(1 + lam·zs) with respect to lam, equals lam·zs/(1 + lam·zs). -/
theorem mean_site_occupation_from_grand_partition_function (lam zs : ℝ) (hlam : 0 < lam) (hzs : 0 < zs) :
    lam * deriv (fun lam ↦ log (1 + lam * zs)) lam = lam * zs / (1 + lam * zs) := by
  have hder : HasDerivAt (fun lam ↦ log (1 + lam * zs)) _ lam :=
    (((hasDerivAt_id' _).mul_const zs).const_add 1).log (by positivity)
  rw [hder.deriv]
  ring

/-- For the isotherm, the negative derivative of ln p with respect to b at fixed coverage th is Ew − 1/(2b), that is, the well depth minus kT/2. -/
theorem neg_deriv_log_pressure_at_fixed_coverage (b m w1 w3 Ew th : ℝ) (hb : 0 < b) (hm : 0 < m) (hw1 : 0 < w1) (hw3 : 0 < w3)
    (hEw : 0 < Ew) (hth : 0 < th) (hne : 1 - th ≠ 0) :
    -deriv (fun b ↦ log (th / (1 - th) * (√(m / (2 * π))) ^ 3 * w1 ^ 2 * w3 * √b * exp ((-b) * Ew))) b = Ew - 1 / (2 * b) := by
  have hder : HasDerivAt (fun b ↦ log (th / (1 - th) * (√(m / (2 * π))) ^ 3 * w1 ^ 2 * w3 * √b * exp ((-b) * Ew))) _ b :=
    ((((hasDerivAt_id' _).sqrt (by positivity)).const_mul (th / (1 - th) * (√(m / (2 * π))) ^ 3 * w1 ^ 2 * w3)).fun_mul ((hasDerivAt_id' _).fun_neg.mul_const Ew).exp).log (by positivity)
  rw [hder.deriv]
  field_simp
  rw [Real.sq_sqrt (by positivity)]
  ring

/-- For the isotherm, the derivative of ln p with respect to the coverage th at fixed temperature is 1/(th·(1 − th)). -/
theorem deriv_log_pressure_wrt_coverage (b m w1 w3 Ew th : ℝ) (hb : 0 < b) (hm : 0 < m) (hw1 : 0 < w1) (hw3 : 0 < w3)
    (hEw : 0 < Ew) (hth : 0 < th) (hne : 1 - th ≠ 0) (hne1 : th * (1 - th) ≠ 0) :
    deriv (fun th ↦ log (th / (1 - th) * (√(m / (2 * π))) ^ 3 * w1 ^ 2 * w3 * √b * exp ((-b) * Ew))) th = 1 / (th * (1 - th)) := by
  have hder : HasDerivAt (fun th ↦ log (th / (1 - th) * (√(m / (2 * π))) ^ 3 * w1 ^ 2 * w3 * √b * exp ((-b) * Ew))) _ th :=
    (((((((hasDerivAt_id' _).fun_div ((hasDerivAt_id' _).const_sub 1) hne).mul_const ((√(m / (2 * π))) ^ 3)).mul_const (w1 ^ 2)).mul_const w3).mul_const (√b)).mul_const (exp ((-b) * Ew))).log (by positivity)
  rw [hder.deriv]
  field_simp
  ring

end LocalisedAdsorptionOnIndependentSitesOccupation
